import Mathlib

/-!
# Stress shift of an insulator–metal transition with unequal stiffness of the phases

A beam under uniaxial stress sq (tension positive) at temperature Tq switches between insulator and metal in equilibrium, without surface or interface energy. Both phases are linearly elastic and share heat capacity and expansion coefficient aq. Tz is the zero-stress transition temperature, vq the reference molar volume. A phase's molar Gibbs energy is

g = −cq·Tq·ln Tq + hq − Tq·Sq − vq·sq·(eq0 + aq·(Tq − Tz)) − vq·Jq·sq²/2,

with molar heat capacity cq (taken constant), enthalpy and entropy constants hq and Sq, unstressed strain eq0 at Tz, and temperature-independent compliance Jq. The metal-minus-insulator differences in molar entropy, zero-stress strain and compliance are dSq, deq and dJq, giving the Gibbs energy difference

Δg = Tz·dSq − Tq·dSq − vq·sq·deq − vq·sq²·dJq/2.

Ea and Eb are the Young's moduli of insulator and metal respectively, so dJq = 1/Eb − 1/Ea.
-/

open Real

namespace StressShiftOfAnInsulatorMetal

/-- The strain of a phase, −(∂g/∂sq)/vq, is the sum of its unstressed strain eq0 at Tz, the thermal strain aq·(Tq − Tz) and the elastic strain Jq·sq. -/
theorem strain_from_gibbs_energy (Tq Tz vq Sq Jq hq cq sq eq0 aq : ℝ) (hTq : 0 < Tq) (hTz : 0 < Tz) (hvq : 0 < vq)
    (hSq : 0 < Sq) (hJq : 0 < Jq) (hhq : 0 < hq) (hcq : 0 < cq) :
    (-deriv (fun sq ↦ (-cq) * Tq * log Tq + hq - Tq * Sq - vq * sq * (eq0 + aq * (Tq - Tz)) - vq * Jq * sq ^ 2 / 2) sq) / vq = eq0 + aq * (Tq - Tz) + Jq * sq := by
  have hder : HasDerivAt (fun sq ↦ (-cq) * Tq * log Tq + hq - Tq * Sq - vq * sq * (eq0 + aq * (Tq - Tz)) - vq * Jq * sq ^ 2 / 2) _ sq :=
    ((((hasDerivAt_id' _).const_mul vq).mul_const (eq0 + aq * (Tq - Tz))).const_sub ((-cq) * Tq * log Tq + hq - Tq * Sq)).fun_sub ((((hasDerivAt_id' _).fun_pow 2).const_mul (vq * Jq)).div_const 2)
  rw [hder.deriv]
  field_simp
  ring

/-- The molar entropy of a phase, −∂g/∂Tq, equals cq·(ln Tq + 1) + Sq + vq·aq·sq. -/
theorem entropy_from_gibbs_energy (Tq Tz vq Sq Jq hq cq sq eq0 aq : ℝ) (hTq : 0 < Tq) (hTz : 0 < Tz) (hvq : 0 < vq)
    (hSq : 0 < Sq) (hJq : 0 < Jq) (hhq : 0 < hq) (hcq : 0 < cq) :
    -deriv (fun Tq ↦ (-cq) * Tq * log Tq + hq - Tq * Sq - vq * sq * (eq0 + aq * (Tq - Tz)) - vq * Jq * sq ^ 2 / 2) Tq = cq * (log Tq + 1) + Sq + vq * aq * sq := by
  have hder : HasDerivAt (fun Tq ↦ (-cq) * Tq * log Tq + hq - Tq * Sq - vq * sq * (eq0 + aq * (Tq - Tz)) - vq * Jq * sq ^ 2 / 2) _ Tq :=
    ((((((hasDerivAt_id' _).const_mul (-cq)).fun_mul ((hasDerivAt_id' _).log (by positivity))).add_const hq).fun_sub ((hasDerivAt_id' _).mul_const Sq)).fun_sub (((((hasDerivAt_id' _).sub_const Tz).const_mul aq).const_add eq0).const_mul (vq * sq))).sub_const (vq * Jq * sq ^ 2 / 2)
  rw [hder.deriv]
  field_simp
  ring

/-- The ratio −(∂Δg/∂sq)/(∂Δg/∂Tq), which on the phase boundary gives its slope, equals −Tq·vq·Δe/ΔH, where Δe = deq + sq·dJq is the transition strain under load and ΔH = Tq·dSq. -/
theorem clausius_clapeyron_ratio_with_loaded_transition_strain (Tq Tz vq dSq sq deq dJq : ℝ) (hTq : 0 < Tq) (hTz : 0 < Tz) (hvq : 0 < vq)
    (hdSq : 0 < dSq)
    (hne : deriv (fun Tq ↦ Tz * dSq - Tq * dSq - vq * sq * deq - vq * sq ^ 2 * dJq / 2) Tq ≠ 0) :
    (-deriv (fun sq ↦ Tz * dSq - Tq * dSq - vq * sq * deq - vq * sq ^ 2 * dJq / 2) sq) / deriv (fun Tq ↦ Tz * dSq - Tq * dSq - vq * sq * deq - vq * sq ^ 2 * dJq / 2) Tq = (-Tq) * vq * (deq + sq * dJq) / (Tq * dSq) := by
  have hder1 : HasDerivAt (fun sq ↦ Tz * dSq - Tq * dSq - vq * sq * deq - vq * sq ^ 2 * dJq / 2) _ sq :=
    ((((hasDerivAt_id' _).const_mul vq).mul_const deq).const_sub (Tz * dSq - Tq * dSq)).fun_sub (((((hasDerivAt_id' _).fun_pow 2).const_mul vq).mul_const dJq).div_const 2)
  have hder2 : HasDerivAt (fun Tq ↦ Tz * dSq - Tq * dSq - vq * sq * deq - vq * sq ^ 2 * dJq / 2) _ Tq :=
    ((((hasDerivAt_id' _).mul_const dSq).const_sub (Tz * dSq)).sub_const (vq * sq * deq)).sub_const (vq * sq ^ 2 * dJq / 2)
  rw [hder1.deriv, hder2.deriv]
  field_simp
  ring

/-- The Gibbs energy difference Δg vanishes at the temperature obtained by adding to Tz the linear shift −vq·deq·sq/dSq and the quadratic correction −vq·dJq·sq²/(2·dSq). The equation is written as Δg + Tz = Tz. -/
theorem gibbs_difference_vanishes_at_shifted_temperature (Tz vq dSq sq deq dJq : ℝ) (hTz : 0 < Tz) (hvq : 0 < vq) (hdSq : 0 < dSq) :
    Tz * dSq - (Tz - vq * deq * sq / dSq - vq * dJq * sq ^ 2 / (2 * dSq)) * dSq - vq * sq * deq - vq * sq ^ 2 * dJq / 2 + Tz = Tz := by
  field_simp
  ring

/-- When the linear shift of the transition temperature is nonzero, the ratio of the quadratic correction to it equals (sq/Ea)/(2·deq) times (Ea/Eb − 1). The first factor is the insulator's elastic strain divided by twice the zero-stress transition strain. -/
theorem quadratic_to_linear_shift_ratio_in_terms_of_moduli (vq dSq Ea Eb sq deq : ℝ) (hvq : 0 < vq) (hdSq : 0 < dSq) (hEa : 0 < Ea) (hEb : 0 < Eb)
    (hne : (-vq) * deq * sq / dSq ≠ 0) (hne1 : 2 * deq ≠ 0) :
    (-vq) * (1 / Eb - 1 / Ea) * sq ^ 2 / (2 * dSq) / ((-vq) * deq * sq / dSq) = sq / Ea / (2 * deq) * (Ea / Eb - 1) := by
  field_simp

end StressShiftOfAnInsulatorMetal
